import Mathlib

/-!
# Position monitoring of a free electron with a finite detector response time

A free electron of mass M moves in one dimension, initially uncorrelated with a detector that monitors its position for a time t. The detector registers x̃, the position filtered with the response exp(−u/ta)/ta at delay u ≥ 0; ta is the response time. For a record a(r), paths are weighted by exp(−k∫(x̃ − a)² dr), where k is the monitoring strength; the record is then discarded. hb is ħ.

With b0 = 1 − exp(−t/ta) and b1 = 1 − (1 + t/ta)·exp(−t/ta), the momentum and position variances exceed those of unmonitored motion by, respectively,

dVp = hb²·k·(t − ta·b0),
dVx = (hb²·k/M²)·(t³/3 − ta·t²/2 + ta³·b1).

These expressions are taken as given. An instantaneous detector (ta → 0) gives hb²·k·t and hb²·k·t³/(3M²). The quantities k, ta, hb, M and t are positive.
-/

open Real

namespace PositionMonitoringOfAFreeElectron

/-- The derivative with respect to t of the excess momentum variance hb²·k·(t − ta·(1 − exp(−t/ta))) is hb²·k·b0. -/
theorem excess_momentum_variance_growth_rate (k ta hb t b0 : ℝ) (hk : 0 < k) (hta : 0 < ta) (hhb : 0 < hb) (ht : 0 < t)
    (eb0 : b0 = 1 - exp ((-t) / ta)) :
    deriv (fun t ↦ hb ^ 2 * k * (t - ta * (1 - exp ((-t) / ta)))) t = hb ^ 2 * k * b0 := by
  subst eb0
  have hder : HasDerivAt (fun t ↦ hb ^ 2 * k * (t - ta * (1 - exp ((-t) / ta)))) _ t :=
    ((hasDerivAt_id' _).fun_sub ((((hasDerivAt_id' _).fun_neg.div_const ta).exp.const_sub 1).const_mul ta)).const_mul (hb ^ 2 * k)
  rw [hder.deriv]
  field_simp

/-- The relative correction of the excess momentum variance dVp to its instantaneous-detector value hb²·k·t is −(ta/t)·b0. -/
theorem excess_momentum_variance_relative_correction (k ta hb t b0 dVp : ℝ) (hk : 0 < k) (hta : 0 < ta) (hhb : 0 < hb) (ht : 0 < t)
    (eb0 : b0 = 1 - exp ((-t) / ta)) (edVp : dVp = hb ^ 2 * k * (t - ta * b0)) :
    dVp / (hb ^ 2 * k * t) - 1 = (-ta) / t * b0 := by
  subst edVp eb0
  field_simp
  ring

/-- The relative correction of the excess position variance dVx to its instantaneous-detector value hb²·k·t³/(3M²) is −3·ta/(2t) + 3·(ta/t)³·b1. -/
theorem excess_position_variance_relative_correction (k ta hb M t b1 dVx : ℝ) (hk : 0 < k) (hta : 0 < ta) (hhb : 0 < hb) (hM : 0 < M)
    (ht : 0 < t) (eb1 : b1 = 1 - (1 + t / ta) * exp ((-t) / ta))
    (edVx : dVx = hb ^ 2 * k / M ^ 2 * (t ^ 3 / 3 - ta * t ^ 2 / 2 + ta ^ 3 * b1)) :
    dVx / (hb ^ 2 * k * t ^ 3 / (3 * M ^ 2)) - 1 = (-3) * ta / (2 * t) + 3 * (ta / t) ^ 3 * b1 := by
  subst edVx eb1
  field_simp
  ring

end PositionMonitoringOfAFreeElectron
